import Mathlib

/-!
# Thermal bow of a heated wafer and heat flux across its gap

A circular wafer lies above a hot, flat susceptor and loses a uniform heat flux qs from its upper face. Coordinates x, y, z start at the centre of the wafer's mid-plane, with z upward. The constant b is the linear expansivity times qs divided by the wafer's thermal conductivity, so the free thermal strain relative to the mid-plane is −b·z. The displacement field considered is u_x = −b·x·z, u_y = −b·y·z, u_z = b·(x² + y² − z²)/2.

Heat crosses the gap by conduction through a gas of conductivity kgs. The gap height at the centre is gg. At a given radius, ep·ws is the wafer's upward deflection relative to its centre and ep·us its cooling relative to a flat wafer, where ep is a dimensionless expansion parameter.
-/

open Real

namespace ThermalBowOfAHeatedWafer

/-- The normal strain ∂u_x/∂x of the displacement field is −b·z. -/
theorem normal_strain_x (x z b : ℝ) (hb : 0 < b) :
    deriv (fun x ↦ (-b) * x * z) x = (-b) * z := by
  have hder : HasDerivAt (fun x ↦ (-b) * x * z) _ x :=
    ((hasDerivAt_id' _).const_mul (-b)).mul_const z
  rw [hder.deriv]
  ring

/-- The normal strain ∂u_y/∂y of the displacement field is −b·z. -/
theorem normal_strain_y (y z b : ℝ) (hb : 0 < b) :
    deriv (fun y ↦ (-b) * y * z) y = (-b) * z := by
  have hder : HasDerivAt (fun y ↦ (-b) * y * z) _ y :=
    ((hasDerivAt_id' _).const_mul (-b)).mul_const z
  rw [hder.deriv]
  ring

/-- The normal strain ∂u_z/∂z of the displacement field is −b·z. -/
theorem normal_strain_z (x y z b : ℝ) (hb : 0 < b) :
    deriv (fun z ↦ b * (x ^ 2 + y ^ 2 - z ^ 2) / 2) z = (-b) * z := by
  have hder : HasDerivAt (fun z ↦ b * (x ^ 2 + y ^ 2 - z ^ 2) / 2) _ z :=
    ((((hasDerivAt_id' _).fun_pow 2).const_sub (x ^ 2 + y ^ 2)).const_mul b).div_const 2
  rw [hder.deriv]
  ring

/-- The shear strain ∂u_x/∂z + ∂u_z/∂x of the displacement field is zero. -/
theorem shear_strain_xz_eq_zero (x y z b : ℝ) (hb : 0 < b) :
    deriv (fun z ↦ (-b) * x * z) z + deriv (fun x ↦ b * (x ^ 2 + y ^ 2 - z ^ 2) / 2) x = 0 := by
  have hder1 : HasDerivAt (fun z ↦ (-b) * x * z) _ z :=
    (hasDerivAt_id' _).const_mul ((-b) * x)
  have hder2 : HasDerivAt (fun x ↦ b * (x ^ 2 + y ^ 2 - z ^ 2) / 2) _ x :=
    (((((hasDerivAt_id' _).fun_pow 2).add_const (y ^ 2)).sub_const (z ^ 2)).const_mul b).div_const 2
  rw [hder1.deriv, hder2.deriv]
  ring

/-- The shear strain ∂u_y/∂z + ∂u_z/∂y of the displacement field is zero. -/
theorem shear_strain_yz_eq_zero (x y z b : ℝ) (hb : 0 < b) :
    deriv (fun z ↦ (-b) * y * z) z + deriv (fun y ↦ b * (x ^ 2 + y ^ 2 - z ^ 2) / 2) y = 0 := by
  have hder1 : HasDerivAt (fun z ↦ (-b) * y * z) _ z :=
    (hasDerivAt_id' _).const_mul ((-b) * y)
  have hder2 : HasDerivAt (fun y ↦ b * (x ^ 2 + y ^ 2 - z ^ 2) / 2) _ y :=
    (((((hasDerivAt_id' _).fun_pow 2).const_add (x ^ 2)).sub_const (z ^ 2)).const_mul b).div_const 2
  rw [hder1.deriv, hder2.deriv]
  ring

/-- The derivative of the heat flux across the gap with respect to ep, taken at ep = 0, is kgs·us/gg − qs·ws/gg. -/
theorem gap_heat_flux_first_order_coefficient (qs kgs gg us ws : ℝ) (hqs : 0 < qs) (hkgs : 0 < kgs) (hgg : 0 < gg) (hus : 0 < us)
    (hws : 0 < ws) (hne : gg + 0 * ws ≠ 0) :
    deriv (fun ep ↦ kgs / (gg + ep * ws) * (qs * gg / kgs + ep * us)) 0 = kgs * us / gg - qs * ws / gg := by
  have hder : HasDerivAt (fun ep ↦ kgs / (gg + ep * ws) * (qs * gg / kgs + ep * us)) _ 0 :=
    ((hasDerivAt_const _ kgs).fun_div (((hasDerivAt_id' _).mul_const ws).const_add gg) (by positivity)).fun_mul (((hasDerivAt_id' _).mul_const us).const_add (qs * gg / kgs))
  rw [hder.deriv]
  field_simp
  ring

end ThermalBowOfAHeatedWafer
